import Mathlib

/-!
# Viscous flow and stress in the oxide shell of an oxidising silicon wire

A long silicon wire of initial radius s0 oxidises to a rigid core of radius s inside an oxide shell of outer radius bs = √(s² + g(s0² − s²)). Here g is the oxide volume made per unit volume of silicon, ns is the number of silicon atoms per unit core volume, and ns/g that per unit oxide volume. The interface recedes at speed u = −ds/dt. The oxide is an incompressible Newtonian fluid of constant viscosity eta, in creeping radial flow without axial extension or surface tension. At radius r its outward velocity is v = Cs/r, with Cs = (g − 1)·s·u. Its uniform pressure is p = −2·eta·Cs/bs². The radial and hoop stresses srr and stt are positive in tension and measured from ambient pressure. The theorems take these expressions as given and check relations between them.
-/

open Real

namespace ViscousFlowAndStressInThe

/-- The velocity v = Cs/r satisfies ∂v/∂r = −v/r, the condition of zero divergence for a radial flow. -/
theorem radial_velocity_satisfies_incompressibility (s g r u Cs v : ℝ) (hs : 0 < s) (hg : 0 < g) (hr : 0 < r) (hu : 0 < u)
    (eCs : Cs = (g - 1) * s * u) (ev : v = Cs / r) :
    deriv (fun r ↦ (g - 1) * s * u / r) r = (-v) / r := by
  subst ev eCs
  have hder : HasDerivAt (fun r ↦ (g - 1) * s * u / r) _ r :=
    (hasDerivAt_const _ ((g - 1) * s * u)).fun_div (hasDerivAt_id' _) (by positivity)
  rw [hder.deriv]
  ring

/-- In the frame of the moving interface, the flux of silicon atoms leaving in the oxide, (ns/g)·(v + u) with v taken at r = s, equals the flux ns·u arriving from the core. -/
theorem silicon_flux_balances_at_interface (s g ns u : ℝ) (hs : 0 < s) (hg : 0 < g) (hns : 0 < ns) (hu : 0 < u) :
    ns / g * ((g - 1) * s * u / s + u) = ns * u := by
  field_simp
  ring

/-- At the outer radius r = bs, the viscous stress 2·eta·∂v/∂r equals the pressure p = −2·eta·Cs/bs², so the radial stress is zero there. -/
theorem radial_stress_vanishes_at_outer_surface (s s0 g u eta bs Cs p : ℝ) (hs : 0 < s) (hs0 : 0 < s0) (hg : 0 < g) (hu : 0 < u)
    (heta : 0 < eta) (hne : bs ^ 2 ≠ 0) (hne1 : bs ≠ 0)
    (ebs : bs = √(s ^ 2 + g * (s0 ^ 2 - s ^ 2))) (eCs : Cs = (g - 1) * s * u)
    (ep : p = (-2) * eta * Cs / bs ^ 2) :
    2 * eta * deriv (fun r ↦ (g - 1) * s * u / r) bs = p := by
  subst ep eCs ebs
  have hder : HasDerivAt (fun r ↦ (g - 1) * s * u / r) _ (√(s ^ 2 + g * (s0 ^ 2 - s ^ 2))) :=
    (hasDerivAt_const _ ((g - 1) * s * u)).fun_div (hasDerivAt_id' _) (by positivity)
  rw [hder.deriv]
  ring

/-- For the given velocity and pressure, the Newtonian radial stress −p + 2·eta·∂v/∂r equals srr = 2·eta·Cs·(1/bs² − 1/r²). -/
theorem radial_stress_from_newtonian_law (s s0 g r u eta Cs bs p srr : ℝ) (hs : 0 < s) (hs0 : 0 < s0) (hg : 0 < g) (hr : 0 < r)
    (hu : 0 < u) (heta : 0 < eta) (hne : bs ^ 2 ≠ 0) (eCs : Cs = (g - 1) * s * u)
    (ebs : bs = √(s ^ 2 + g * (s0 ^ 2 - s ^ 2))) (ep : p = (-2) * eta * Cs / bs ^ 2)
    (esrr : srr = 2 * eta * Cs * (1 / bs ^ 2 - 1 / r ^ 2)) :
    (-p) + 2 * eta * deriv (fun r ↦ (g - 1) * s * u / r) r = srr := by
  subst esrr ep ebs eCs
  have hder : HasDerivAt (fun r ↦ (g - 1) * s * u / r) _ r :=
    (hasDerivAt_const _ ((g - 1) * s * u)).fun_div (hasDerivAt_id' _) (by positivity)
  rw [hder.deriv]
  ring

/-- For the given velocity and pressure, the Newtonian hoop stress −p + 2·eta·v/r equals stt = 2·eta·Cs·(1/bs² + 1/r²). -/
theorem hoop_stress_from_newtonian_law (s s0 g r u eta Cs bs p stt v : ℝ) (hs : 0 < s) (hs0 : 0 < s0) (hg : 0 < g) (hr : 0 < r)
    (hu : 0 < u) (heta : 0 < eta) (hne : bs ^ 2 ≠ 0) (eCs : Cs = (g - 1) * s * u)
    (ebs : bs = √(s ^ 2 + g * (s0 ^ 2 - s ^ 2))) (ep : p = (-2) * eta * Cs / bs ^ 2)
    (estt : stt = 2 * eta * Cs * (1 / bs ^ 2 + 1 / r ^ 2)) (ev : v = Cs / r) :
    (-p) + 2 * eta * v / r = stt := by
  subst ev estt ep ebs eCs
  ring

/-- The radial compression −srr at the interface r = s, divided by the nonzero hoop stress stt at the outer surface r = bs, equals (bs²/s² − 1)/2, whatever the viscosity eta and the interface speed u. -/
theorem ratio_of_interface_compression_to_surface_hoop_stress (s s0 g u eta bs : ℝ) (hs : 0 < s) (hs0 : 0 < s0) (hg : 0 < g) (hu : 0 < u)
    (heta : 0 < eta)
    (hne : 2 * eta * ((g - 1) * s * u) * (1 / (√(s ^ 2 + g * (s0 ^ 2 - s ^ 2))) ^ 2 + 1 / bs ^ 2) ≠ 0)
    (hne1 : (√(s ^ 2 + g * (s0 ^ 2 - s ^ 2))) ^ 2 ≠ 0) (hne2 : bs ^ 2 ≠ 0)
    (ebs : bs = √(s ^ 2 + g * (s0 ^ 2 - s ^ 2))) :
    (-(2 * eta * ((g - 1) * s * u) * (1 / (√(s ^ 2 + g * (s0 ^ 2 - s ^ 2))) ^ 2 - 1 / s ^ 2))) / (2 * eta * ((g - 1) * s * u) * (1 / (√(s ^ 2 + g * (s0 ^ 2 - s ^ 2))) ^ 2 + 1 / bs ^ 2)) = (bs ^ 2 / s ^ 2 - 1) / 2 := by
  subst ebs
  grind

end ViscousFlowAndStressInThe
